import Mathlib

/-!
# Critical radius and barrier of an interstitial disc in silicon

A circular disc of radius rr, one extra (111) double layer in silicon, forms from supersaturated interstitials. Its rim costs free energy LL per length and its stacking fault gg per area, both independent of rr. It holds ss interstitials per area, each lowering the free energy by mm = kT ln S, with S > 1 the supersaturation ratio. Treating rr as continuous, the formation free energy is G = 2π·rr·LL + π·rr²·gg − π·rr²·ss·mm. For ss·mm > gg, the critical radius is r* = LL/(ss·mm − gg) and the barrier is G* = π·LL²/(ss·mm − gg).

Mistakenly counting atoms with the density per volume, entered as a bare number in a length unit ℓ, replaces ss by qq·ss, where qq = ℓ/d and d is the repeat distance of the double layers. Finally, xx stands for gg/(ss·mm).
-/

open Real

namespace CriticalRadiusAndBarrierOfAn

/-- The formation free energy equals the rim energy 2π·rr·LL minus the disc's area times the net gain per area, ss·mm − gg. -/
theorem formation_energy_as_rim_minus_area_term (rr LL gg ss mm : ℝ) (hrr : 0 < rr) (hLL : 0 < LL) (hgg : 0 < gg) (hss : 0 < ss)
    (hmm : 0 < mm) :
    2 * π * rr * LL + π * rr ^ 2 * gg - π * rr ^ 2 * ss * mm = 2 * π * rr * LL - π * rr ^ 2 * (ss * mm - gg) := by
  ring

/-- The derivative of the formation free energy with respect to the radius rr is 2π·LL − 2π·rr·(ss·mm − gg). -/
theorem formation_energy_deriv_radius (rr LL gg ss mm : ℝ) (hrr : 0 < rr) (hLL : 0 < LL) (hgg : 0 < gg) (hss : 0 < ss)
    (hmm : 0 < mm) :
    deriv (fun rr ↦ 2 * π * rr * LL + π * rr ^ 2 * gg - π * rr ^ 2 * ss * mm) rr = 2 * π * LL - 2 * π * rr * (ss * mm - gg) := by
  have hder : HasDerivAt (fun rr ↦ 2 * π * rr * LL + π * rr ^ 2 * gg - π * rr ^ 2 * ss * mm) _ rr :=
    ((((hasDerivAt_id' _).const_mul (2 * π)).mul_const LL).fun_add ((((hasDerivAt_id' _).fun_pow 2).const_mul π).mul_const gg)).fun_sub (((((hasDerivAt_id' _).fun_pow 2).const_mul π).mul_const ss).mul_const mm)
  rw [hder.deriv]
  ring

/-- For ss·mm ≠ gg, inserting the expression LL/(ss·mm − gg) for the critical radius into the formation free energy gives π·LL²/(ss·mm − gg). -/
theorem formation_energy_at_critical_radius (LL gg ss mm : ℝ) (hLL : 0 < LL) (hgg : 0 < gg) (hss : 0 < ss) (hmm : 0 < mm)
    (hne : ss * mm - gg ≠ 0) :
    2 * π * (LL / (ss * mm - gg)) * LL + π * (LL / (ss * mm - gg)) ^ 2 * gg - π * (LL / (ss * mm - gg)) ^ 2 * ss * mm = π * LL ^ 2 / (ss * mm - gg) := by
  field_simp
  ring

/-- For ss·mm ≠ gg, the derivative of the barrier expression π·LL²/(ss·mm − gg) with respect to mm is −π·ss·(LL/(ss·mm − gg))². When ss·mm > gg, this is minus the number of interstitials in the critical disc. -/
theorem barrier_deriv_chemical_potential (LL gg ss mm : ℝ) (hLL : 0 < LL) (hgg : 0 < gg) (hss : 0 < ss) (hmm : 0 < mm)
    (hne : ss * mm - gg ≠ 0) :
    deriv (fun mm ↦ π * LL ^ 2 / (ss * mm - gg)) mm = (-π) * ss * (LL / (ss * mm - gg)) ^ 2 := by
  have hder : HasDerivAt (fun mm ↦ π * LL ^ 2 / (ss * mm - gg)) _ mm :=
    (hasDerivAt_const _ (π * LL ^ 2)).fun_div (((hasDerivAt_id' _).const_mul ss).sub_const gg) hne
  rw [hder.deriv]
  field_simp
  ring

/-- The correct expression for the critical radius, divided by the one with ss replaced by qq·ss, equals (qq − gg/(ss·mm))/(1 − gg/(ss·mm)), provided the denominators are nonzero. -/
theorem correct_to_miscounted_critical_radius_ratio (LL gg ss mm qq : ℝ) (hLL : 0 < LL) (hgg : 0 < gg) (hss : 0 < ss) (hmm : 0 < mm)
    (hqq : 0 < qq) (hne : LL / (qq * ss * mm - gg) ≠ 0) (hne1 : ss * mm - gg ≠ 0)
    (hne2 : qq * ss * mm - gg ≠ 0) (hne3 : 1 - gg / (ss * mm) ≠ 0) :
    LL / (ss * mm - gg) / (LL / (qq * ss * mm - gg)) = (qq - gg / (ss * mm)) / (1 - gg / (ss * mm)) := by
  field_simp

/-- For xx ≠ 1, the error factor (qq − xx)/(1 − xx) of the critical radius minus the thickness ratio qq equals xx·(qq − 1)/(1 − xx). -/
theorem error_factor_minus_thickness_ratio (qq xx : ℝ) (hqq : 0 < qq) (hxx : 0 < xx) (hne : 1 - xx ≠ 0) :
    (qq - xx) / (1 - xx) - qq = xx * (qq - 1) / (1 - xx) := by
  field_simp
  ring

end CriticalRadiusAndBarrierOfAn
